import Mathlib

/-!
# Surplus and reach of a signed-digit set in carry-free addition

Numbers are written in an integer radix r ≥ 2 with signed digits from −a to a, where 1 ≤ a ≤ r − 1. In addition, each position passes on a transfer of −1, 0 or 1, determined by its own digit sum alone. Avizienis's condition, taken here as background, says that such a rule can keep all result digits in range exactly when 2a ≥ r + 1. The surplus ρ = 2a + 1 − r is the number of digit values in excess of the radix. The reach h = a/(r − 1) bounds the value of all lower digits in units of a position's weight. In the theorems, rv is the radix r and av is the largest digit a, both treated as positive real numbers, with rv ≠ 1.
-/

open Real

namespace SurplusAndReachOfASigned

/-- The surplus ρ = 2a + 1 − r equals (r − 1)(2h − 1), where h = a/(r − 1) is the reach. -/
theorem surplus_in_terms_of_reach (av rv : ℝ) (hav : 0 < av) (hrv : 0 < rv) (hne : rv - 1 ≠ 0) :
    (rv - 1) * (2 * av / (rv - 1) - 1) = 2 * av + 1 - rv := by
  field_simp
  ring

/-- At the threshold a = (r + 1)/2 of Avizienis's condition, the reach a/(r − 1) equals 1/2 + 1/(r − 1). -/
theorem reach_at_carry_free_threshold (rv : ℝ) (hrv : 0 < rv) (hne : rv - 1 ≠ 0) :
    (rv + 1) / 2 / (rv - 1) = 1 / 2 + 1 / (rv - 1) := by
  field_simp
  ring

end SurplusAndReachOfASigned
